import Mathlib

/-!
# Bond-force estimators near a node in variational Monte Carlo: algebra of the acceptance trick

In variational Monte Carlo, the plain bond-force estimator O = B/Ψ², with B smooth, diverges at nodes of the trial function Ψ. The acceptance estimator is A·O(x′) + (1−A)·O(x), with Metropolis probability A for a symmetrically proposed move x → x′. For downhill moves, m = |Ψ(x)| exceeds t·m = |Ψ(x′)|, and A = t². b and bp are B at x and x′, taken at two nodal points in the quadratic form Qs. Integrating over nodal pairs, with dμ = (proposal density)·dS·dS′/(|∇Ψ(x)|·|∇Ψ(x′)|), gives Ks = 4∫Qs dμ, the coefficient of the acceptance estimator's logarithmic variance divergence. The leading probabilities that an estimator's magnitude exceeds a large threshold y are taken as Ks/(4y²) (acceptance) and Ds/(√y)³ (plain), with constant Ds. In a product model Ψ = χ(z)·Φ, B ∝ Φ² and |∇Ψ| ∝ Φ on the nodes; p and pp are Φ at the two nodal points.
-/

open Real

namespace BondForceEstimatorsNearANode

/-- For a downhill move, the acceptance probability t² cancels the factor t² in the denominator of the proposed value, and the acceptance estimator equals (bp + (1 − t²)·b)/m². -/
theorem downhill_acceptance_estimator_eq (b bp m t : ℝ) (hm : 0 < m) (ht : 0 < t) :
    t ^ 2 * bp / (t * m) ^ 2 + (1 - t ^ 2) * b / m ^ 2 = (bp + (1 - t ^ 2) * b) / m ^ 2 := by
  field_simp

/-- The integrand of the logarithm's coefficient, written as the sum of squares Qs = (4/5)(b + bp)² + (2/15)(b − bp)², equals (14/15)(b² + bp²) + (4/3)·b·bp. -/
theorem log_coefficient_integrand_expansion (b bp Qs : ℝ) (eQs : Qs = 4 / 5 * (b + bp) ^ 2 + 2 / 15 * (b - bp) ^ 2) :
    Qs = 14 / 15 * (b ^ 2 + bp ^ 2) + 4 / 3 * b * bp := by
  subst eQs
  ring

/-- For y > 0, minus the y-derivative of the acceptance estimator's leading tail term Ks/(4y²), that is, the density corresponding to this term, is Ks/(2y³). -/
theorem acceptance_tail_neg_deriv_eq_inverse_cube (y Ks : ℝ) (hy : 0 < y) (hKs : 0 < Ks) :
    -deriv (fun y ↦ Ks / (4 * y ^ 2)) y = Ks / (2 * y ^ 3) := by
  have hder : HasDerivAt (fun y ↦ Ks / (4 * y ^ 2)) _ y :=
    (hasDerivAt_const _ Ks).fun_div (((hasDerivAt_id' _).fun_pow 2).const_mul 4) (by positivity)
  rw [hder.deriv]
  field_simp
  ring

/-- For y > 0, minus the y-derivative of the plain estimator's leading tail term Ds/(√y)³, that is, the density corresponding to this term, is (3/2)·Ds/(√y)⁵. -/
theorem plain_tail_neg_deriv_eq_inverse_five_halves_power (y Ds : ℝ) (hy : 0 < y) (hDs : 0 < Ds) :
    -deriv (fun y ↦ Ds / (√y) ^ 3) y = 3 / 2 * Ds / (√y) ^ 5 := by
  have hder : HasDerivAt (fun y ↦ Ds / (√y) ^ 3) _ y :=
    (hasDerivAt_const _ Ds).fun_div (((hasDerivAt_id' _).sqrt (by positivity)).fun_pow 3) (by positivity)
  rw [hder.deriv]
  field_simp
  ring

/-- In the product model, with constant prefactors left out, the quadratic form Qs at b = p² and bp = pp², divided by the slope factor p·pp, equals (14/15)(p³/pp + pp³/p) + (4/3)·p·pp. -/
theorem product_model_integrand_expansion (p pp : ℝ) (hp : 0 < p) (hpp : 0 < pp) :
    (4 / 5 * (p ^ 2 + pp ^ 2) ^ 2 + 2 / 15 * (p ^ 2 - pp ^ 2) ^ 2) / (p * pp) = 14 / 15 * (p ^ 3 / pp + pp ^ 3 / p) + 4 / 3 * p * pp := by
  field_simp
  ring

end BondForceEstimatorsNearANode
